import Mathlib

/-!
# Electron capture by a polarizable target: barrier positions and low-energy partial waves

A non-relativistic electron of mass μ, energy En = ħ²k²/2μ and impact parameter b approaches a fixed, isotropic, neutral point target. The polarization potential −Cs/r⁴, with Cs > 0, holds at every distance r > 0, and absorption at the origin is complete. Define the length R = √(2μ·Cs)/ħ and the dimensionless wave number kap = kR. The angular momentum quantum number is ls; in the theorem containing ls, r is measured in units of R.

A partial wave with scattering matrix element S is absorbed with probability P = 1 − |S|². It contributes (2·ls + 1)P/(2·kap) to the ratio of the capture rate coefficient to the Langevin coefficient 2πħR/μ. Two low-energy approximations (kap ≪ 1) are taken as given: S = (1 − kap)/(1 + kap) for the s wave and P = 4·kap³/9 for the p wave.
-/

open Real

namespace ElectronCaptureByAPolarizableTarget

/-- At r = √(2·Cs/(En·b²)), the centrifugal term En·b²/r² and the polarization term Cs/r⁴ have equal derivatives with respect to r. Their difference, the classical effective potential, is thus stationary there. -/
theorem classical_effective_potential_stationary_radius (b Cs En : ℝ) (hb : 0 < b) (hCs : 0 < Cs) (hEn : 0 < En) :
    deriv (fun r ↦ En * b ^ 2 / r ^ 2) (√(2 * Cs / (En * b ^ 2))) = deriv (fun r ↦ Cs / r ^ 4) (√(2 * Cs / (En * b ^ 2))) := by
  have hder1 : HasDerivAt (fun r ↦ En * b ^ 2 / r ^ 2) _ (√(2 * Cs / (En * b ^ 2))) :=
    (hasDerivAt_const _ (En * b ^ 2)).fun_div ((hasDerivAt_id' _).fun_pow 2) (by positivity)
  have hder2 : HasDerivAt (fun r ↦ Cs / r ^ 4) _ (√(2 * Cs / (En * b ^ 2))) :=
    (hasDerivAt_const _ Cs).fun_div ((hasDerivAt_id' _).fun_pow 4) (by positivity)
  rw [hder1.deriv, hder2.deriv]
  grind

/-- For ls > 0 and r in units of R, the terms ls(ls + 1)/r² and 1/r⁴ have equal derivatives with respect to r at r = √(2/(ls(ls + 1))). Their difference, the dimensionless effective potential of the partial wave, is thus stationary there. -/
theorem partial_wave_effective_potential_stationary_radius (ls : ℝ) (hls : 0 < ls) :
    deriv (fun r ↦ ls * (ls + 1) / r ^ 2) (√(2 / (ls * (ls + 1)))) = deriv (fun r ↦ 1 / r ^ 4) (√(2 / (ls * (ls + 1)))) := by
  have hder1 : HasDerivAt (fun r ↦ ls * (ls + 1) / r ^ 2) _ (√(2 / (ls * (ls + 1)))) :=
    (hasDerivAt_const _ (ls * (ls + 1))).fun_div ((hasDerivAt_id' _).fun_pow 2) (by positivity)
  have hder2 : HasDerivAt (fun r ↦ 1 / r ^ 4) _ (√(2 / (ls * (ls + 1)))) :=
    (hasDerivAt_const _ 1).fun_div ((hasDerivAt_id' _).fun_pow 4) (by positivity)
  rw [hder1.deriv, hder2.deriv]
  grind

/-- With the low-energy s-wave element S = (1 − kap)/(1 + kap), the absorption probability 1 − S² equals 4·kap/(1 + kap)². -/
theorem s_wave_absorption_probability_from_low_energy_s_matrix (kap : ℝ) (hkap : 0 < kap) :
    1 - ((1 - kap) / (1 + kap)) ^ 2 = 4 * kap / (1 + kap) ^ 2 := by
  field_simp
  ring

/-- The low-energy p-wave absorption probability 4·kap³/9, weighted by 3 and divided by 2·kap, gives the contribution 2·kap²/3 to the ratio of the capture rate coefficient to the Langevin coefficient. -/
theorem p_wave_low_energy_contribution_to_capture_ratio (kap : ℝ) (hkap : 0 < kap) :
    3 * (4 * kap ^ 3 / 9) / (2 * kap) = 2 * kap ^ 2 / 3 := by
  field_simp
  ring

end ElectronCaptureByAPolarizableTarget
